import Mathlib

/-!
# Ideal binary mixture: derivatives with respect to an amount and an element potential

Two species a and b form an ideal mixture at fixed temperature T and pressure. Here t = RT > 0, with R the gas constant; ga and gb are the molar Gibbs energies of the pure species, na and nb their amounts, and log is the natural logarithm. The Gibbs energy is G = na·(ga + t·log xa) + nb·(gb + t·log xb), with mole fractions xa = na/(na + nb) and xb = nb/(na + nb).

In the second theorem, a contains one atom and b two atoms of a single element, whose chemical potential (the Lagrange multiplier of its balance) is w. Put za = exp((w − ga)/t) and zb = exp((2w − gb)/t). It is taken as given that the minimum over compositions of G/(na + nb) − w·(xa + 2xb) is D = −t·log(za + zb), attained at xa = za/(za + zb), xb = zb/(za + zb).
-/

open Real

namespace IdealBinaryMixtureDerivativesWithRespect

/-- At positive amounts, the derivative of the Gibbs energy of the ideal binary mixture with respect to na at fixed nb, the chemical potential of species a, is ga + t·log(na/(na + nb)). -/
theorem ideal_binary_mixture_chemical_potential (t na nb ga gb : ℝ) (ht : 0 < t) (hna : 0 < na) (hnb : 0 < nb) :
    deriv (fun na ↦ na * (ga + t * log (na / (na + nb))) + nb * (gb + t * log (nb / (na + nb)))) na = ga + t * log (na / (na + nb)) := by
  have hder : HasDerivAt (fun na ↦ na * (ga + t * log (na / (na + nb))) + nb * (gb + t * log (nb / (na + nb)))) _ na :=
    ((hasDerivAt_id' _).fun_mul (((((hasDerivAt_id' _).fun_div ((hasDerivAt_id' _).add_const nb) (by positivity)).log (by positivity)).const_mul t).const_add ga)).fun_add ((((((hasDerivAt_const _ nb).fun_div ((hasDerivAt_id' _).add_const nb) (by positivity)).log (by positivity)).const_mul t).const_add gb).const_mul nb)
  rw [hder.deriv]
  field_simp
  ring

/-- The derivative of D = −t·log(za + zb) with respect to the element potential w is −(za + 2·zb)/(za + zb). This is minus the mean number of atoms per formula unit at the mole fractions za/(za + zb) and zb/(za + zb). -/
theorem element_potential_derivative_eq_neg_mean_atom_count (t ga gb w za zb : ℝ) (ht : 0 < t) (eza : za = exp ((w - ga) / t))
    (ezb : zb = exp ((2 * w - gb) / t)) :
    deriv (fun w ↦ (-t) * log (exp ((w - ga) / t) + exp ((2 * w - gb) / t))) w = (-(za + 2 * zb)) / (za + zb) := by
  subst ezb eza
  have hder : HasDerivAt (fun w ↦ (-t) * log (exp ((w - ga) / t) + exp ((2 * w - gb) / t))) _ w :=
    (((((hasDerivAt_id' _).sub_const ga).div_const t).exp.fun_add ((((hasDerivAt_id' _).const_mul 2).sub_const gb).div_const t).exp).log (by positivity)).const_mul (-t)
  rw [hder.deriv]
  field_simp

end IdealBinaryMixtureDerivativesWithRespect
